import Mathlib

/-!
# Kondo necklace: local moment, mean-field energy and static susceptibility

The Kondo necklace H = Wk Σ⟨jl⟩(τⱼˣτₗˣ+τⱼʸτₗʸ) + Jk Σⱼ Sⱼ·τⱼ has two spins ½ per site of a chain, square or simple cubic lattice with zz nearest neighbours. Bonds count once, Jk and Wk are positive, temperature is zero, and ħ and the lattice spacing are 1.

The following expressions are taken as given. A single site with Hamiltonian Jk S·τ − hh τˣ (field hh) has lowest level −Jk/4 − √(Jk²+hh²)/2. In mean-field theory (product states), the lowest energy per site at staggered τ moment m is −Jk/4 − Jk·u/2 − (zz·Wk/2)(1−u²)/4, where u = √(1−4m²). The critical exchange is Jcs = zz·Wk/2. For Jk > Jcs, the random phase approximation gives the in-plane inverse static susceptibility 2ω²/Jk, with squared excitation energy ω² = Jk(Jk−Jcs) + Jk·Wk·kk²/2 to order kk². Here kk is the wavevector's distance from the ordering vector (π,…,π).
-/

open Real

namespace KondoNecklaceLocalMomentMeanField

/-- For a positive field hh, minus the derivative of the lowest single-site level with respect to hh, which is the moment ⟨τˣ⟩, equals hh/(2√(Jk² + hh²)). -/
theorem local_moment_from_lowest_level (Jk hh : ℝ) (hJk : 0 < Jk) (hhh : 0 < hh) :
    -deriv (fun hh ↦ (-Jk) / 4 - √(Jk ^ 2 + hh ^ 2) / 2) hh = hh / (2 * √(Jk ^ 2 + hh ^ 2)) := by
  have hder : HasDerivAt (fun hh ↦ (-Jk) / 4 - √(Jk ^ 2 + hh ^ 2) / 2) _ hh :=
    (((((hasDerivAt_id' _).fun_pow 2).const_add (Jk ^ 2)).sqrt (by positivity)).div_const 2).const_sub ((-Jk) / 4)
  rw [hder.deriv]
  ring

/-- For u > 0, the mean-field energy per site equals the u-independent part −Jk/4 − Jcs/4 − Jk²/(4·Jcs) plus the square term (Jcs/4)(u − Jk/Jcs)². -/
theorem mean_field_energy_completed_square (Jk Wk zz u Jcs : ℝ) (hJk : 0 < Jk) (hWk : 0 < Wk) (hzz : 0 < zz) (hu : 0 < u)
    (eJcs : Jcs = zz * Wk / 2) :
    (-Jk) / 4 - Jk * u / 2 - zz * Wk / 2 * (1 - u ^ 2) / 4 = (-Jk) / 4 - Jcs / 4 - Jk ^ 2 / (4 * Jcs) + Jcs / 4 * (u - Jk / Jcs) ^ 2 := by
  subst eJcs
  field_simp
  ring

/-- The u-independent part of the completed square, which is the mean-field energy per site of the ordered state when Jk < Jcs, equals the singlet energy −3·Jk/4 minus (Jcs − Jk)²/(4·Jcs). -/
theorem completed_square_constant_relative_to_singlet_energy (Jk Wk zz Jcs : ℝ) (hJk : 0 < Jk) (hWk : 0 < Wk) (hzz : 0 < zz)
    (eJcs : Jcs = zz * Wk / 2) :
    (-Jk) / 4 - Jcs / 4 - Jk ^ 2 / (4 * Jcs) = (-3) * Jk / 4 - (Jcs - Jk) ^ 2 / (4 * Jcs) := by
  subst eJcs
  field_simp
  ring

/-- For Jk ≠ Jcs and kk > 0, the expression 2ω²/Jk for the inverse static susceptibility, with ω² taken to order kk², equals 2(Jk − Jcs)(1 + ξ²·kk²). Here ξ² stands for Wk/(2(Jk − Jcs)), the squared correlation length when Jk > Jcs. -/
theorem inverse_static_susceptibility_correlation_length_form (Jk Wk zz kk Jcs : ℝ) (hJk : 0 < Jk) (hWk : 0 < Wk) (hzz : 0 < zz) (hkk : 0 < kk)
    (hne : 2 * (Jk - Jcs) ≠ 0) (eJcs : Jcs = zz * Wk / 2) :
    2 * (Jk * (Jk - Jcs) + Jk * Wk * kk ^ 2 / 2) / Jk = 2 * (Jk - Jcs) * (1 + kk ^ 2 * Wk / (2 * (Jk - Jcs))) := by
  subst eJcs
  grind

end KondoNecklaceLocalMomentMeanField
